import Mathlib

/-!
# Band mixing and radiative decay of excitons in a monolayer

An infinitely thin monolayer lies in a lossless, nonmagnetic medium of refractive index n0. Near the valley K, for wave number k along x, its two bands follow H = s0·k·σx + (Eg0/2)·σz, where Eg0 is the gap and s0 is the lattice constant times the hopping energy.

An exciton resonance gives the layer a dipole moment per area of amplitude P0, parallel to the layer. It radiates plane waves of wave number q in the medium, at angular frequency c0·q/n0, to both sides. D0² is the exciton's squared dipole moment per area, summed over two valleys, and the number of excitons per area is P0²/(4·D0²). The constants e0, c0 and hb are the vacuum permittivity, the vacuum speed of light and the reduced Planck constant.
-/

open Real

namespace BandMixingAndRadiativeDecayOf

/-- The amplitude of the band-edge valence state in the conduction state, sin(θ/2) with tan θ = 2·s0·k/Eg0, has the derivative s0/Eg0 with respect to k at k = 0. -/
theorem valence_admixture_slope_at_band_edge (Eg0 s0 : ℝ) (hEg0 : 0 < Eg0) (hs0 : 0 < s0) :
    deriv (fun k ↦ sin (arctan (2 * s0 * k / Eg0) / 2)) 0 = s0 / Eg0 := by
  have hder : HasDerivAt (fun k ↦ sin (arctan (2 * s0 * k / Eg0) / 2)) _ 0 :=
    ((((hasDerivAt_id' _).const_mul (2 * s0)).div_const Eg0).arctan.div_const 2).sin
  rw [hder.deriv]
  simp
  ring

/-- The power radiated per area to both sides, divided by the exciton energy stored per area, equals twice the radiative amplitude decay rate q·D0²/(2·e0·n0²·hb). -/
theorem radiated_power_div_exciton_energy_eq_twice_amplitude_rate (q P0 e0 n0 c0 hb D0 : ℝ) (hq : 0 < q) (hP0 : 0 < P0) (he0 : 0 < e0) (hn0 : 0 < n0)
    (hc0 : 0 < c0) (hhb : 0 < hb) (hD0 : 0 < D0) :
    n0 * e0 * c0 * (q * P0 / (2 * e0 * n0 ^ 2)) ^ 2 / (hb * (c0 * q / n0) * P0 ^ 2 / (4 * D0 ^ 2)) = 2 * q * D0 ^ 2 / (2 * e0 * n0 ^ 2 * hb) := by
  field_simp
  ring

end BandMixingAndRadiativeDecayOf
